import Mathlib

/-!
# Dielectric contrast between amorphous and crystalline phases in an oscillator model

An amorphous and a crystalline phase are modelled as independent, undamped electron oscillators driven by the macroscopic field, with the ions fixed. For one phase, n is the number of participating valence electrons per volume, w0 their natural angular frequency, xt their displacement at time t and chi the electronic susceptibility (relative permittivity minus 1). The field is f·cos(w·t), with amplitude f and angular frequency w. The elementary charge is q, the free-electron mass ms, the vacuum permittivity ep and the reduced Planck constant hb. The amorphous and crystalline phases have electron densities na and nc and average optical gaps ea and ec, each gap being hb times the natural angular frequency. The static susceptibility of the crystalline phase divided by that of the amorphous phase is r, and X is the static susceptibility of the amorphous phase. The static permittivity ratio, crystalline to amorphous, is then (1 + r·X)/(1 + X).
-/

open Real

namespace DielectricContrastBetweenAmorphousAndCrystalline

/-- With the given displacement of the driven electrons, the susceptibility equals the squared plasma energy hb²·n·q²/(ep·ms) divided by the squared optical gap minus the squared photon energy. -/
theorem susceptibility_from_oscillator_displacement (n q ep ms w0 w t f hb xt chi : ℝ) (hn : 0 < n) (hq : 0 < q) (hep : 0 < ep)
    (hms : 0 < ms) (hw0 : 0 < w0) (hw : 0 < w) (ht : 0 < t) (hf : 0 < f) (hhb : 0 < hb)
    (hne : ms * (w0 ^ 2 - w ^ 2) ≠ 0) (hne1 : ep * f * cos (w * t) ≠ 0)
    (hne2 : (hb * w0) ^ 2 - (hb * w) ^ 2 ≠ 0)
    (ext : xt = (-q) * f * cos (w * t) / (ms * (w0 ^ 2 - w ^ 2)))
    (echi : chi = (-n) * q * xt / (ep * f * cos (w * t))) :
    chi = hb ^ 2 * n * q ^ 2 / (ep * ms) / ((hb * w0) ^ 2 - (hb * w) ^ 2) := by
  subst echi ext
  grind

/-- At zero frequency, the crystalline-to-amorphous susceptibility ratio equals the electron density ratio nc/na times the square of the gap ratio ea/ec. -/
theorem static_susceptibility_ratio_eq_density_ratio_mul_gap_ratio_sq (q ep ms t f hb na nc ea ec : ℝ) (hq : 0 < q) (hep : 0 < ep) (hms : 0 < ms) (ht : 0 < t)
    (hf : 0 < f) (hhb : 0 < hb) (hna : 0 < na) (hnc : 0 < nc) (hea : 0 < ea) (hec : 0 < ec)
    (hne : (-na) * q * ((-q) * f * cos (0 * t) / (ms * ((ea / hb) ^ 2 - 0 ^ 2))) / (ep * f * cos (0 * t)) ≠ 0)
    (hne1 : ep * f * cos (0 * t) ≠ 0) (hne2 : ms * ((ec / hb) ^ 2 - 0 ^ 2) ≠ 0)
    (hne3 : ms * ((ea / hb) ^ 2 - 0 ^ 2) ≠ 0) :
    (-nc) * q * ((-q) * f * cos (0 * t) / (ms * ((ec / hb) ^ 2 - 0 ^ 2))) / (ep * f * cos (0 * t)) / ((-na) * q * ((-q) * f * cos (0 * t) / (ms * ((ea / hb) ^ 2 - 0 ^ 2))) / (ep * f * cos (0 * t))) = nc / na * (ea / ec) ^ 2 := by
  field_simp
  ring

/-- At fixed r, the derivative of the static permittivity ratio with respect to the amorphous susceptibility X is r − 1 at X = 0. -/
theorem deriv_permittivity_ratio_at_zero_susceptibility (r : ℝ) (hr : 0 < r) :
    deriv (fun X ↦ (1 + r * X) / (1 + X)) 0 = r - 1 := by
  have hder : HasDerivAt (fun X ↦ (1 + r * X) / (1 + X)) _ 0 :=
    (((hasDerivAt_id' _).const_mul r).const_add 1).fun_div ((hasDerivAt_id' _).const_add 1) (by positivity)
  rw [hder.deriv]
  ring

/-- When the static susceptibility of the amorphous phase is 1, the static permittivity ratio is the arithmetic mean of 1 and r. -/
theorem permittivity_ratio_at_unit_susceptibility (r : ℝ) (hr : 0 < r) :
    (1 + r * 1) / (1 + 1) = (1 + r) / 2 := by
  ring

end DielectricContrastBetweenAmorphousAndCrystalline
